import Mathlib

/-!
# A metal sphere in an alternating magnetic field: surface field and added loss in a nearby plane

A metal sphere of radius ar and skin depth δ lies in a uniform, quasi-static alternating magnetic field of peak amplitude H₀. Inside the isolated sphere, the azimuthal electric field is proportional to U·sin θ, with θ measured from the applied field, U/(H₀·ar) = 3j₁(ww·rr)/(2 sin ww), and j₁ the first-order spherical Bessel function. Here rr is distance from the centre divided by ar, and ww is the metal's wavenumber times ar: physically (1+i)·ar/δ, but real in the theorem.

Next, the centre lies at height dd above a plane of the same metal, parallel to the field, with surface resistance Rₛ. The following are taken as given, to leading order for δ ≪ ar ≪ dd: the sphere absorbs 3π·ar²RₛH₀², and its dipole moment, of magnitude |m| = 2π·ar³H₀, together with its image adds ½Rₛ·3|m|²/(32π·dd⁴) to the plane's loss.
-/

open Real

namespace AMetalSphereInAnAlternating

/-- For real ww > 0 with sin ww ≠ 0, the derivative of rr·3j₁(ww·rr)/(2 sin ww) with respect to rr, at the sphere's surface rr = 1, equals (3/2)(1 − g). Here j₁(s) = (sin s)/s² − (cos s)/s and g = 1/ww² − (cot ww)/ww. -/
theorem radial_derivative_of_interior_profile_at_surface (ww : ℝ) (hww : 0 < ww) (hne : 2 * sin ww ≠ 0) (hne1 : ww * sin ww ≠ 0) :
    deriv (fun rr ↦ rr * 3 / (2 * sin ww) * (sin (ww * rr) / (ww * rr) ^ 2 - cos (ww * rr) / (ww * rr))) 1 = 3 / 2 * (1 - (1 / ww ^ 2 - cos ww / (ww * sin ww))) := by
  have hder : HasDerivAt (fun rr ↦ rr * 3 / (2 * sin ww) * (sin (ww * rr) / (ww * rr) ^ 2 - cos (ww * rr) / (ww * rr))) _ 1 :=
    (((hasDerivAt_id' _).mul_const 3).div_const (2 * sin ww)).fun_mul ((((hasDerivAt_id' _).const_mul ww).sin.fun_div (((hasDerivAt_id' _).const_mul ww).fun_pow 2) (by positivity)).fun_sub (((hasDerivAt_id' _).const_mul ww).cos.fun_div ((hasDerivAt_id' _).const_mul ww) (by positivity)))
  rw [hder.deriv]
  grind

/-- For positive ar and dd, the leading-order expression for the added loss in the plane divided by that for the sphere's absorption, with the common factor RₛH₀² cancelled, equals (ar/dd)⁴/16. -/
theorem ratio_of_leading_order_added_plane_loss_to_sphere_loss (dd ar : ℝ) (hdd : 0 < dd) (har : 0 < ar) :
    1 / 2 * 3 * (2 * π * ar ^ 3) ^ 2 / (32 * π * dd ^ 4) / (3 * π * ar ^ 2) = (ar / dd) ^ 4 / 16 := by
  field_simp
  ring

end AMetalSphereInAnAlternating
